import Mathlib

/-!
# Charging free energy and mean coupling energy for a two-valued potential

A particle in water carries the charge l·q, where q is the full charge and l > 0 is the charging parameter λ. The water has fixed point charges and makes a potential φ at the particle's centre. Charging adds the energy l·U, with U = qφ. With b = β = 1/(k_B T) > 0, the charging free energy is ΔG(l) = −ln⟨exp(−b·l·U)⟩₀/b, averaged over the uncharged system.

The theorems treat the special case in which φ takes only the values 0 and a > 0, with statistical weights 1 and r > 0 in the uncharged system. Then ΔG(l) = −ln[(1 + r·exp(−b·q·l·a))/(1 + r)]/b. The symbol wts is the probability of φ = a at charge l·q, namely r·exp(−b·q·l·a)/(1 + r·exp(−b·q·l·a)). At that charge U has mean q·a·wts and variance (q·a)²·wts·(1 − wts). Derivatives are taken with respect to l.
-/

open Real

namespace ChargingFreeEnergyAndMeanCoupling

/-- For a potential with the two values 0 and a, the derivative of the charging free energy with respect to l equals q·a·wts, the mean of U at charge l·q. -/
theorem two_state_free_energy_deriv_eq_mean_coupling_energy (q a b r l wts : ℝ) (ha : 0 < a) (hb : 0 < b) (hr : 0 < r) (hl : 0 < l)
    (ewts : wts = r * exp ((-b) * q * l * a) / (1 + r * exp ((-b) * q * l * a))) :
    deriv (fun l ↦ (-log ((1 + r * exp ((-b) * q * l * a)) / (1 + r))) / b) l = q * a * wts := by
  subst ewts
  have hder : HasDerivAt (fun l ↦ (-log ((1 + r * exp ((-b) * q * l * a)) / (1 + r))) / b) _ l :=
    (((((((hasDerivAt_id' _).const_mul ((-b) * q)).mul_const a).exp.const_mul r).const_add 1).div_const (1 + r)).log (by positivity)).fun_neg.div_const b
  rw [hder.deriv]
  field_simp

/-- For a potential with the two values 0 and a, the derivative of the mean of U with respect to l equals −b times (q·a)²·wts·(1 − wts), the variance of U at charge l·q. -/
theorem two_state_mean_coupling_energy_deriv_eq_neg_beta_mul_variance (q a b r l wts : ℝ) (ha : 0 < a) (hb : 0 < b) (hr : 0 < r) (hl : 0 < l)
    (ewts : wts = r * exp ((-b) * q * l * a) / (1 + r * exp ((-b) * q * l * a))) :
    deriv (fun l ↦ q * a * (r * exp ((-b) * q * l * a) / (1 + r * exp ((-b) * q * l * a)))) l = (-b) * (q * a) ^ 2 * wts * (1 - wts) := by
  subst ewts
  have hder : HasDerivAt (fun l ↦ q * a * (r * exp ((-b) * q * l * a) / (1 + r * exp ((-b) * q * l * a)))) _ l :=
    (((((hasDerivAt_id' _).const_mul ((-b) * q)).mul_const a).exp.const_mul r).fun_div (((((hasDerivAt_id' _).const_mul ((-b) * q)).mul_const a).exp.const_mul r).const_add 1) (by positivity)).const_mul (q * a)
  rw [hder.deriv]
  field_simp
  ring

end ChargingFreeEnergyAndMeanCoupling
